import Mathlib

/-!
# Molybdenum profile and dissipation at a moving austenite–ferrite interface

A planar interface moves at constant speed v into austenite, leaving ferrite behind. Dilute, ideally mixed Mo exchanges sites with Fe and has uniform diffusivity D. Its profile is steady in the interface frame, and its flux vanishes far away. The Mo–Fe standard potential difference E forms a wedge-shaped well of half-width δ.

xi is the distance from the well's centre divided by δ, positive towards austenite. ua, ub and ud are the Mo fractions in the ferrite-side half, the austenite-side half and the austenite ahead, each divided by the far-field fraction; uc and ue are the values at xi = 0 and xi = 1. w = vδ/D; p and q are the well's depths below its ferrite and austenite levels, divided by RT; kk = w − p and ms = w + q.

For the separate Gaussian profile, xs, ts and vs are dimensionless position, time and speed, and y0 is a positive constant.
-/

open Real

namespace MolybdenumProfileAndDissipationAtA

/-- For a Gaussian profile moving at constant speed vs, the time derivative at fixed position equals minus the position derivative of vs times the difference between the profile and the constant y0. -/
theorem travelling_gaussian_satisfies_continuity_equation (y0 vs ts xs : ℝ) (hy0 : 0 < y0) (hvs : 0 < vs) (hts : 0 < ts) :
    deriv (fun ts ↦ exp (-(xs - vs * ts) ^ 2)) ts = -deriv (fun xs ↦ vs * (exp (-(xs - vs * ts) ^ 2) - y0)) xs := by
  have hder1 : HasDerivAt (fun ts ↦ exp (-(xs - vs * ts) ^ 2)) _ ts :=
    ((((hasDerivAt_id' _).const_mul vs).const_sub xs).fun_pow 2).fun_neg.exp
  have hder2 : HasDerivAt (fun xs ↦ vs * (exp (-(xs - vs * ts) ^ 2) - y0)) _ xs :=
    ((((hasDerivAt_id' _).sub_const (vs * ts)).fun_pow 2).fun_neg.exp.sub_const y0).const_mul vs
  rw [hder1.deriv, hder2.deriv]
  ring

/-- The Mo profile ua in the ferrite-side half of the well satisfies the steady diffusion equation du/dxi + (w − p)u = w. -/
theorem ferrite_side_profile_solves_steady_diffusion_equation (w p xi kk ua : ℝ) (hw : 0 < w) (hp : 0 < p) (hne : kk ≠ 0) (hne1 : w - p ≠ 0)
    (ekk : kk = w - p) (eua : ua = (w - p * exp ((-kk) * (xi + 1))) / kk) :
    deriv (fun xi ↦ (w - p * exp ((-(w - p)) * (xi + 1))) / (w - p)) xi + (w - p) * ua = w := by
  subst eua ekk
  have hder : HasDerivAt (fun xi ↦ (w - p * exp ((-(w - p)) * (xi + 1))) / (w - p)) _ xi :=
    (((((hasDerivAt_id' _).add_const 1).const_mul (-(w - p))).exp.const_mul p).const_sub w).div_const (w - p)
  rw [hder.deriv]
  field_simp
  ring

/-- The Mo profile ub in the austenite-side half of the well satisfies the steady diffusion equation du/dxi + (w + q)u = w. -/
theorem austenite_side_profile_solves_steady_diffusion_equation (w p q xi ms kk uc ub : ℝ) (hw : 0 < w) (hp : 0 < p) (hq : 0 < q) (hne : kk ≠ 0)
    (hne1 : w - p ≠ 0) (ems : ms = w + q) (ekk : kk = w - p)
    (euc : uc = (w - p * exp (-kk)) / kk)
    (eub : ub = w / ms + (uc - w / ms) * exp ((-ms) * xi)) :
    deriv (fun xi ↦ w / (w + q) + ((w - p * exp (-(w - p))) / (w - p) - w / (w + q)) * exp ((-(w + q)) * xi)) xi + (w + q) * ub = w := by
  subst eub euc ekk ems
  have hder : HasDerivAt (fun xi ↦ w / (w + q) + ((w - p * exp (-(w - p))) / (w - p) - w / (w + q)) * exp ((-(w + q)) * xi)) _ xi :=
    (((hasDerivAt_id' _).const_mul (-(w + q))).exp.const_mul ((w - p * exp (-(w - p))) / (w - p) - w / (w + q))).const_add (w / (w + q))
  rw [hder.deriv]
  field_simp
  ring

/-- The Mo profile ud in the austenite ahead of the well satisfies the steady diffusion equation du/dxi + wu = w. -/
theorem profile_ahead_solves_steady_diffusion_equation (w p q xi ms kk uc ue ud : ℝ) (hw : 0 < w) (hp : 0 < p) (hq : 0 < q) (hne : kk ≠ 0)
    (hne1 : w - p ≠ 0) (ems : ms = w + q) (ekk : kk = w - p)
    (euc : uc = (w - p * exp (-kk)) / kk) (eue : ue = w / ms + (uc - w / ms) * exp (-ms))
    (eud : ud = 1 + (ue - 1) * exp ((-w) * (xi - 1))) :
    deriv (fun xi ↦ 1 + (w / (w + q) + ((w - p * exp (-(w - p))) / (w - p) - w / (w + q)) * exp (-(w + q)) - 1) * exp ((-w) * (xi - 1))) xi + w * ud = w := by
  subst eud eue euc ekk ems
  have hder : HasDerivAt (fun xi ↦ 1 + (w / (w + q) + ((w - p * exp (-(w - p))) / (w - p) - w / (w + q)) * exp (-(w + q)) - 1) * exp ((-w) * (xi - 1))) _ xi :=
    ((((hasDerivAt_id' _).sub_const 1).const_mul (-w)).exp.const_mul (w / (w + q) + ((w - p * exp (-(w - p))) / (w - p) - w / (w + q)) * exp (-(w + q)) - 1)).const_add 1
  rw [hder.deriv]
  ring

/-- For the Mo profile in the ferrite-side half of the well, minus the relative Mo excess ua − 1 times the xi-gradient of the Mo–Fe chemical potential difference divided by RT equals w(ua − 1)²/ua. This equates two forms of the reduced dissipation integrand where ua is nonzero. -/
theorem ferrite_side_dissipation_integrand_eq_squared_flux_form (w p xi kk ua : ℝ) (hw : 0 < w) (hp : 0 < p) (hne : kk ≠ 0) (hne1 : ua ≠ 0)
    (hne2 : w - p ≠ 0) (ekk : kk = w - p) (eua : ua = (w - p * exp ((-kk) * (xi + 1))) / kk) :
    (-(ua - 1)) * (deriv (fun xi ↦ (w - p * exp ((-(w - p)) * (xi + 1))) / (w - p)) xi / ua - p) = w * (ua - 1) ^ 2 / ua := by
  subst eua ekk
  have hder : HasDerivAt (fun xi ↦ (w - p * exp ((-(w - p)) * (xi + 1))) / (w - p)) _ xi :=
    (((((hasDerivAt_id' _).add_const 1).const_mul (-(w - p))).exp.const_mul p).const_sub w).div_const (w - p)
  rw [hder.deriv]
  grind

end MolybdenumProfileAndDissipationAtA
